import Mathlib

/-!
# Resistance of a surface insulation comb under over-etch, displacement and residue

A comb of interleaved equipotential fingers lies under an ohmic surface film. Leakage at the finger ends is neglected, so the gaps conduct in parallel, each with resistance equal to sheet resistance × gap width / overlap length. R′/R is the resistance after a change divided by the original resistance.

Over-etch: gs is the original gap width, ls the original overlap length, and x the distance every metal edge recedes, giving gap gs + 2x and overlap ls − 2x.

Displacement: fs is one electrode's sideways shift divided by the gap width (physically below 1). Half the gaps widen by the factor 1 + fs, half narrow by 1 − fs.

Residue: fs instead denotes the covered fraction of gap area, where the sheet resistance is divided by ks. A band across the fingers gives R′/R = 1/(1 − fs + fs·ks); stripes along them give R′/R = 1 − fs + fs/ks.
-/

open Real

namespace ResistanceOfASurfaceInsulationComb

/-- The over-etch resistance ratio R′/R = (gs + 2x)/(ls − 2x) · ls/gs has derivative 2/gs + 2/ls with respect to the edge recession x at x = 0. -/
theorem over_etch_resistance_ratio_initial_slope (gs ls : ℝ) (hgs : 0 < gs) (hls : 0 < ls) (hne : ls - 2 * 0 ≠ 0) :
    deriv (fun x ↦ (gs + 2 * x) / (ls - 2 * x) * ls / gs) 0 = 2 / gs + 2 / ls := by
  have hder : HasDerivAt (fun x ↦ (gs + 2 * x) / (ls - 2 * x) * ls / gs) _ 0 :=
    (((((hasDerivAt_id' _).const_mul 2).const_add gs).fun_div (((hasDerivAt_id' _).const_mul 2).const_sub ls) (by positivity)).mul_const ls).div_const gs
  rw [hder.deriv]
  field_simp
  ring

/-- For an electrode displaced sideways by the fraction fs of the gap, the resistance ratio R′/R, given by the harmonic mean of the relative gap widths 1 + fs and 1 − fs, equals 1 − fs². -/
theorem displacement_resistance_ratio_eq_one_sub_sq (fs : ℝ) (hfs : 0 < fs) (hne : 1 / (1 + fs) + 1 / (1 - fs) ≠ 0) (hne1 : 1 - fs ≠ 0) :
    2 / (1 / (1 + fs) + 1 / (1 - fs)) = 1 - fs ^ 2 := by
  field_simp
  ring

/-- The resistance with residue along the fingers divided by that with residue across them, written as the product (1 − fs + fs/ks)(1 − fs + fs·ks), equals 1 + fs(1 − fs)(ks − 1)²/ks. -/
theorem residue_along_to_across_resistance_quotient (ks fs : ℝ) (hks : 0 < ks) (hfs : 0 < fs) :
    (1 - fs + fs / ks) * (1 - fs + fs * ks) = 1 + fs * (1 - fs) * (ks - 1) ^ 2 / ks := by
  field_simp
  ring

end ResistanceOfASurfaceInsulationComb
